import Mathlib

/-!
# Free decay rate and Purcell factor of an emitter in a cavity

An optical line with linear dipole moment dip and angular frequency om decays in a lossless, dispersion-free medium of refractive index nn, without local-field correction. Its decay rate without the cavity, free, is given by Fermi's golden rule: 2π times the direction-averaged squared coupling to one mode, times the number of modes per unit angular frequency in a large volume Vq. A resonant cavity has quality factor Qf and mode volume Vc. The emitter sits where the mode's energy density ε|E|² is largest, with its dipole parallel to the field, and g2 is the square of its coupling rate to the mode. In the weak-coupling limit the cavity adds the decay rate 4·g2·Qf/om. The constants cl, e0 and hb are the vacuum speed of light, the vacuum permittivity and the reduced Planck constant.
-/

open Real

namespace FreeDecayRateAndPurcellFactor

/-- The golden-rule expression for the free decay rate of the line simplifies to nω³d²/(3πε₀ħc³), in which the volume Vq no longer appears. -/
theorem free_decay_rate_from_golden_rule (dip om nn Vq cl e0 hb free : ℝ) (hdip : 0 < dip) (hom : 0 < om) (hnn : 0 < nn)
    (hVq : 0 < Vq) (hcl : 0 < cl) (he0 : 0 < e0) (hhb : 0 < hb)
    (efree : free = 2 * π * (dip ^ 2 * om / (6 * hb * e0 * nn ^ 2 * Vq)) * (nn ^ 3 * om ^ 2 * Vq / (π ^ 2 * cl ^ 3))) :
    free = nn * om ^ 3 * dip ^ 2 / (3 * π * e0 * hb * cl ^ 3) := by
  subst efree
  field_simp
  ring

/-- The decay rate added by the cavity, divided by the free decay rate of the line, equals 3/(4π²) times the cube of the wavelength in the medium, 2πc/(ωn), times the quality factor over the mode volume. -/
theorem purcell_factor_eq_cavity_rate_div_free_rate (dip om nn Vc Vq Qf cl e0 hb free g2 : ℝ) (hdip : 0 < dip) (hom : 0 < om) (hnn : 0 < nn)
    (hVc : 0 < Vc) (hVq : 0 < Vq) (hQf : 0 < Qf) (hcl : 0 < cl) (he0 : 0 < e0) (hhb : 0 < hb)
    (efree : free = 2 * π * (dip ^ 2 * om / (6 * hb * e0 * nn ^ 2 * Vq)) * (nn ^ 3 * om ^ 2 * Vq / (π ^ 2 * cl ^ 3)))
    (eg2 : g2 = dip ^ 2 * om / (2 * hb * e0 * nn ^ 2 * Vc)) :
    4 * g2 * Qf / om / free = 3 / (4 * π ^ 2) * (2 * π * cl / (om * nn)) ^ 3 * Qf / Vc := by
  subst eg2 efree
  field_simp
  ring

end FreeDecayRateAndPurcellFactor
